import Mathlib

/-!
# Recoil anisotropy of photofragments from a rotating linear molecule

Isotropically oriented linear molecules absorb one linearly polarised photon, rotate classically at angular speed ω, and break up along their axis after an exponentially distributed delay of mean τ. The symbol x is the product ωτ. The fragment distribution is proportional to 1 + βP₂(cos Θ), where Θ is the recoil angle from the polarisation, P₂ the second Legendre polynomial and β the anisotropy parameter.

The transition moment makes an angle χ with the axis and has azimuth φ from the plane of rotation. The following expressions are taken as given. For uniformly distributed φ, β = 2P₂(cos χ)·G, where G = (1 + x²)/(1 + 4x²) is the reduction factor due to rotation. For a perpendicular transition (χ = π/2), a moment along the angular momentum gives β = −1, and a moment in the plane of rotation gives β = 1/2 − 3/(2(1 + 4x²)).
-/

open Real

namespace RecoilAnisotropyOfPhotofragmentsFromA

/-- For x = ωτ > 0 and the reduction factor G = (1 + x²)/(1 + 4x²), with 4G − 1 ≠ 0, the ratio (1 − G)/(4G − 1) equals x². -/
theorem omega_tau_squared_from_reduction_factor (x : ℝ) (hx : 0 < x) (hne : 4 * (1 + x ^ 2) / (1 + 4 * x ^ 2) - 1 ≠ 0) :
    (1 - (1 + x ^ 2) / (1 + 4 * x ^ 2)) / (4 * (1 + x ^ 2) / (1 + 4 * x ^ 2) - 1) = x ^ 2 := by
  field_simp
  ring

/-- For x = ωτ > 0, the mean of the two perpendicular-transition anisotropies, −1 (moment along the angular momentum) and 1/2 − 3/(2(1 + 4x²)) (moment in the plane of rotation), equals −G = −(1 + x²)/(1 + 4x²). -/
theorem mean_of_perpendicular_anisotropies_eq_neg_reduction_factor (x : ℝ) (hx : 0 < x) :
    ((-1) + 1 / 2 - 3 / (2 * (1 + 4 * x ^ 2))) / 2 = (-(1 + x ^ 2)) / (1 + 4 * x ^ 2) := by
  field_simp
  ring

end RecoilAnisotropyOfPhotofragmentsFromA
